import Mathlib

/-!
# Steady temperatures of a self-heating germane cylinder

A cylinder of germane (GeH₄) releases heat by decomposition and loses heat through its wall in proportion to its temperature rise. The gas is well mixed, with one temperature T, and its contents are held constant. T_a is the ambient temperature, E the molar activation energy and R the gas constant. The symbol x = E(T − T_a)/(R T_a²) is the dimensionless temperature rise, and p = R T_a/E.

The decomposition rate follows the Arrhenius law. For small p it is replaced by a rate proportional to exp x, and the net heating rate in dimensionless form is then ψ exp x − x. Here ψ is the heat release rate at T_a divided by the heat loss rate at x = 1. The symbol q is the value of x at a steady state, so ψ = q exp(−q).
-/

open Real

namespace SteadyTemperaturesOfASelfHeating

/-- The Arrhenius exponent relative to ambient temperature, E/(R T_a) − E/(R T) = (1 − 1/(1 + p x))/p, equals x/(1 + p x). -/
theorem arrhenius_exponent_in_dimensionless_rise (x p : ℝ) (hx : 0 < x) (hp : 0 < p) :
    (1 - 1 / (1 + p * x)) / p = x / (1 + p * x) := by
  field_simp
  ring

/-- The steady-state curve x exp(−x), which gives the ψ belonging to a steady rise x, has the slope (1 − x) exp(−x). -/
theorem deriv_steady_state_curve (x : ℝ) (hx : 0 < x) :
    deriv (fun x ↦ x * exp (-x)) x = (1 - x) * exp (-x) := by
  have hder : HasDerivAt (fun x ↦ x * exp (-x)) _ x :=
    (hasDerivAt_id' _).fun_mul (hasDerivAt_id' _).fun_neg.exp
  rw [hder.deriv]
  ring

/-- At a steady state with rise q, the derivative of the net heating rate with respect to the rise x, at fixed ψ, is q − 1. -/
theorem deriv_net_heating_rate_at_steady_state (q : ℝ) (hq : 0 < q) :
    deriv (fun x ↦ q * exp (-q) * exp x - x) q = q - 1 := by
  have hder : HasDerivAt (fun x ↦ q * exp (-q) * exp x - x) _ q :=
    ((hasDerivAt_id' _).exp.const_mul (q * exp (-q))).fun_sub (hasDerivAt_id' _)
  rw [hder.deriv]
  simp only [Real.exp_add, Real.exp_sub, Real.exp_neg]
  field_simp

/-- The logarithmic derivative of ψ with respect to the steady rise, d ln ψ/d ln q with ln ψ = ln q − q, is 1 − q. -/
theorem log_deriv_heat_release_parameter_wrt_steady_rise (q : ℝ) (hq : 0 < q) :
    q * deriv (fun q ↦ log q - q) q = 1 - q := by
  have hder : HasDerivAt (fun q ↦ log q - q) _ q :=
    ((hasDerivAt_id' _).log (by positivity)).fun_sub (hasDerivAt_id' _)
  rw [hder.deriv]
  field_simp

end SteadyTemperaturesOfASelfHeating
